import Mathlib

/-!
# Nucleation barrier of a crystal in a film confined between two walls

A crystal nucleates from its undercooled melt in a film of thickness ds between identical flat, rigid, inert walls, with sharp interfaces, equal densities and no elastic energy. Per area, ss is the isotropic crystal–melt energy and Ds the crystal–wall minus melt–wall energy of one wall. The driving force per volume is gs = Hs·(1−Ts/Tms), with Hs the heat of fusion per volume, Ts the temperature and Tms the bulk melting point. A film-spanning cylinder of radius r costs the work −πr²·ds·gs + 2πr²·Ds + 2πr·ds·ss. For ds·gs > 2Ds its maximum, the barrier, lies at r* = ds·ss/(ds·gs−2Ds). With R = 2ss/gs, the free sphere's critical radius, x = ds/R, dl = Ds/ss and ep = x−dl. Reduced barriers are in units of the free sphere's barrier. The positive variable a means dl where ep appears, otherwise Ds.
-/

open Real

namespace NucleationBarrierOfACrystalIn

/-- At the radius r* = ds·ss/(ds·gs − 2Ds), the volume, wall and edge terms of the spanning cylinder's work add up to π·ds²·ss²/(ds·gs − 2Ds). -/
theorem cylinder_work_at_critical_radius (ds gs ss Ds : ℝ) (hds : 0 < ds) (hgs : 0 < gs) (hss : 0 < ss)
    (hne : ds * gs - 2 * Ds ≠ 0) :
    (-π) * (ds * ss / (ds * gs - 2 * Ds)) ^ 2 * ds * gs + 2 * π * (ds * ss / (ds * gs - 2 * Ds)) ^ 2 * Ds + 2 * π * (ds * ss / (ds * gs - 2 * Ds)) * ds * ss = π * ds ^ 2 * ss ^ 2 / (ds * gs - 2 * Ds) := by
  field_simp
  ring

/-- With the linear driving force, the cylinder's barrier equals π·ds·ss²·Tms/(Hs·(Tm(ds) − Ts)), where Tm(ds) = Tms·(1 − 2Ds/(ds·Hs)) is the melting point of the film. -/
theorem cylinder_barrier_in_terms_of_film_melting_point (ds ss Hs Ts Tms Ds : ℝ) (hds : 0 < ds) (hss : 0 < ss) (hHs : 0 < Hs) (hTs : 0 < Ts)
    (hTms : 0 < Tms) (hne : ds * (Hs * (1 - Ts / Tms)) - 2 * Ds ≠ 0)
    (hne1 : Hs * (Tms * (1 - 2 * Ds / (ds * Hs)) - Ts) ≠ 0) :
    π * ds ^ 2 * ss ^ 2 / (ds * (Hs * (1 - Ts / Tms)) - 2 * Ds) = π * ds * ss ^ 2 * Tms / (Hs * (Tms * (1 - 2 * Ds / (ds * Hs)) - Ts)) := by
  field_simp
  ring

/-- At the radius R = 2ss/gs, the volume and surface terms of a free spherical nucleus add up to 16π·ss³/(3gs²). -/
theorem free_sphere_work_at_critical_radius (gs ss : ℝ) (hgs : 0 < gs) (hss : 0 < ss) :
    (-4) * π * (2 * ss / gs) ^ 3 * gs / 3 + 4 * π * (2 * ss / gs) ^ 2 * ss = 16 * π * ss ^ 3 / (3 * gs ^ 2) := by
  field_simp
  ring

/-- The cylinder's barrier divided by that of the free sphere equals 3x²/(8(x − dl)). -/
theorem reduced_cylinder_barrier (gs ss x dl : ℝ) (hgs : 0 < gs) (hss : 0 < ss) (hx : 0 < x)
    (hne : 2 * ss * x / gs * gs - 2 * (dl * ss) ≠ 0) (hne1 : 8 * (x - dl) ≠ 0) :
    π * (2 * ss * x / gs) ^ 2 * ss ^ 2 / (2 * ss * x / gs * gs - 2 * (dl * ss)) / (16 * π * ss ^ 3 / (3 * gs ^ 2)) = 3 * x ^ 2 / (8 * (x - dl)) := by
  field_simp
  ring

/-- The ratio of the cylinder's critical radius to the film thickness, ss/(ds·gs − 2Ds), equals 1/(2(x − dl)). -/
theorem cylinder_critical_radius_over_thickness (gs ss x dl : ℝ) (hgs : 0 < gs) (hss : 0 < ss) (hx : 0 < x)
    (hne : 2 * ss * x / gs * gs - 2 * (dl * ss) ≠ 0) (hne1 : 2 * (x - dl) ≠ 0) :
    ss / (2 * ss * x / gs * gs - 2 * (dl * ss)) = 1 / (2 * (x - dl)) := by
  field_simp

/-- For x ≠ dl, the derivative of the reduced cylinder barrier with respect to the reduced thickness x, at fixed dl, is 3x(x − 2dl)/(8(x − dl)²). -/
theorem reduced_cylinder_barrier_thickness_derivative (x dl : ℝ) (hx : 0 < x) (hne : 8 * (x - dl) ≠ 0) (hne1 : 8 * (x - dl) ^ 2 ≠ 0) :
    deriv (fun x ↦ 3 * x ^ 2 / (8 * (x - dl))) x = 3 * x * (x - 2 * dl) / (8 * (x - dl) ^ 2) := by
  have hder : HasDerivAt (fun x ↦ 3 * x ^ 2 / (8 * (x - dl))) _ x :=
    (((hasDerivAt_id' _).fun_pow 2).const_mul 3).fun_div (((hasDerivAt_id' _).sub_const dl).const_mul 8) hne
  rw [hder.deriv]
  field_simp
  ring

/-- For walls that favour the melt, dl = a > 0, the reduced cylinder barrier at x = a + ep with ep > 0 equals (3/8)(a²/ep + 2a + ep). -/
theorem reduced_cylinder_barrier_in_excess_thickness (ep a : ℝ) (hep : 0 < ep) (ha : 0 < a) (hne : 8 * (a + ep - a) ≠ 0) :
    3 * (a + ep) ^ 2 / (8 * (a + ep - a)) = 3 * (a ^ 2 / ep + 2 * a + ep) / 8 := by
  grind

/-- For walls that favour the melt, Ds = a > 0, the cylinder's barrier equals 8π·a·ss²/gs² at the thickness 4a/gs, which is twice the thickness at which its denominator vanishes. -/
theorem cylinder_barrier_at_twice_divergence_thickness (gs ss a : ℝ) (hgs : 0 < gs) (hss : 0 < ss) (ha : 0 < a)
    (hne : 4 * a / gs * gs - 2 * a ≠ 0) :
    π * (4 * a / gs) ^ 2 * ss ^ 2 / (4 * a / gs * gs - 2 * a) = 8 * π * a * ss ^ 2 / gs ^ 2 := by
  field_simp
  ring

/-- For a spherical cap on one wall with radius of curvature R and height R(1 + dl), the volume, surface and base terms add up to (2 − dl)(1 + dl)²/4 times the free sphere's barrier. Energies are written in units of ss·R², in which that barrier is 4π/3. -/
theorem reduced_spherical_cap_barrier (dl : ℝ) :
    ((-2) * π * (1 + dl) ^ 2 * (3 - (1 + dl)) / 3 + 2 * π * (1 + dl) + dl * π * (1 + dl) * (2 - (1 + dl))) / (4 * π / 3) = (2 - dl) * (1 + dl) ^ 2 / 4 := by
  field_simp
  ring

/-- At x = 1 + dl, where the film thickness equals the height of the critical cap, the reduced barrier of the cap minus that of the cylinder equals (1 + dl)²(1 − 2dl)/8. -/
theorem cap_minus_cylinder_barrier_where_cap_first_fits (dl : ℝ) (hne : 8 * (1 + dl - dl) ≠ 0) :
    (2 - dl) * (1 + dl) ^ 2 / 4 - 3 * (1 + dl) ^ 2 / (8 * (1 + dl - dl)) = (1 + dl) ^ 2 * (1 - 2 * dl) / 8 := by
  ring

end NucleationBarrierOfACrystalIn
